import Mathlib

/-!
# Three-band superconductor with frustrated Josephson couplings: phase derivative and chiral order parameter

A uniform three-band superconductor without magnetic field has fixed order-parameter amplitudes and phases p1, p2, p3. With positive interband Josephson couplings j12, j23, j31, its phase-dependent energy per cell is E = j12 cos(p1 − p2) + j23 cos(p2 − p3) + j31 cos(p3 − p1), and g1 is ∂E/∂p1.

The positive numbers a1, a2, a3 satisfy a1·a2 = j12, a2·a3 = j23, a3·a1 = j31. They are the lengths of three plane vectors with directions p1, p2, p3. When they obey the strict triangle inequalities, E is least where the vectors close a triangle, a chiral state breaking time-reversal symmetry. There cos(p1 − p2) equals co2 = (a3² − a1² − a2²)/(2·a1·a2), and the order parameter is I = j12 sin(p1 − p2). Isq denotes the Heron-type product expressing I².
-/

open Real

namespace ThreeBandSuperconductorWithFrustratedJosephson

/-- The derivative g1 of the Josephson energy with respect to the phase p1 of the first band equals −j12 sin(p1 − p2) + j31 sin(p3 − p1). -/
theorem josephson_energy_deriv_first_phase (j12 j23 j31 p1 p2 p3 g1 : ℝ) (hj12 : 0 < j12) (hj23 : 0 < j23) (hj31 : 0 < j31)
    (eg1 : g1 = deriv (fun p1 ↦ j12 * cos (p1 - p2) + j23 * cos (p2 - p3) + j31 * cos (p3 - p1)) p1) :
    g1 = (-j12) * sin (p1 - p2) + j31 * sin (p3 - p1) := by
  subst eg1
  have hder : HasDerivAt (fun p1 ↦ j12 * cos (p1 - p2) + j23 * cos (p2 - p3) + j31 * cos (p3 - p1)) _ p1 :=
    ((((hasDerivAt_id' _).sub_const p2).cos.const_mul j12).add_const (j23 * cos (p2 - p3))).fun_add (((hasDerivAt_id' _).const_sub p3).cos.const_mul j31)
  rw [hder.deriv]
  ring

/-- For positive a1, a2, a3 and co2 = (a3² − a1² − a2²)/(2·a1·a2), the expression a1²·a2²·(1 − co2²), which is I² in the chiral state, equals the Heron-type product Isq = (a1 + a2 + a3)(a2 + a3 − a1)(a3 + a1 − a2)(a1 + a2 − a3)/4. -/
theorem chiral_order_parameter_sq_eq_heron_product (a1 a2 a3 Isq co2 : ℝ) (ha1 : 0 < a1) (ha2 : 0 < a2) (ha3 : 0 < a3)
    (eIsq : Isq = (a1 + a2 + a3) * (a2 + a3 - a1) * (a3 + a1 - a2) * (a1 + a2 - a3) / 4)
    (eco2 : co2 = (a3 ^ 2 - a1 ^ 2 - a2 ^ 2) / (2 * a1 * a2)) :
    a1 ^ 2 * a2 ^ 2 * (1 - co2 ^ 2) = Isq := by
  subst eco2 eIsq
  field_simp
  ring

end ThreeBandSuperconductorWithFrustratedJosephson
